import Mathlib

/-!
# Threshold energy for impact ionisation in parabolic bands

In impact ionisation a conduction electron lifts a valence electron across a direct gap, leaving two conduction electrons and a hole. The bands are isotropic and parabolic, the carriers are unbound, and their energy and crystal momentum are conserved without phonons, photons or reciprocal lattice vectors. The threshold, the least initial kinetic energy allowing this, is G(2a+b)/(a+b); exchanging the masses gives the threshold for an initiating hole.

Here a is the electron mass, b the hole mass and G the gap, all positive. Momenta are components along one axis. P > 0 is the initiating electron's momentum. d1 and d2 are the final electrons' deviations from aP/(2a+b), their momentum when all three carriers share one velocity; the hole's deviation from bP/(2a+b) is −d1−d2. y is the momentum transferred to the created electron–hole pair, x the momentum of its electron, and y−x that of its hole.
-/

open Real

namespace ThresholdEnergyForImpactIonisationIn

/-- For three final carriers with total momentum P along one axis, the kinetic energy equals P²/(2(2a+b)) plus the terms d1²/(2a), d2²/(2a) and (d1+d2)²/(2b) from their deviations from motion at a common velocity. -/
theorem final_kinetic_energy_decomposition (a b P d1 d2 : ℝ) (ha : 0 < a) (hb : 0 < b) (hP : 0 < P) :
    (a * P / (2 * a + b) + d1) ^ 2 / (2 * a) + (a * P / (2 * a + b) + d2) ^ 2 / (2 * a) + (b * P / (2 * a + b) - d1 - d2) ^ 2 / (2 * b) = P ^ 2 / (2 * (2 * a + b)) + d1 ^ 2 / (2 * a) + d2 ^ 2 / (2 * a) + (d1 + d2) ^ 2 / (2 * b) := by
  field_simp
  ring

/-- At the threshold energy E = G(2a+b)/(a+b), subtracting the kinetic energy aE/(2a+b) of the three final carriers moving at a common velocity leaves exactly the gap. -/
theorem threshold_satisfies_energy_balance (a b G : ℝ) (ha : 0 < a) (hb : 0 < b) (hG : 0 < G) :
    G * (2 * a + b) / (a + b) - a * (G * (2 * a + b) / (a + b)) / (2 * a + b) = G := by
  field_simp
  ring

/-- The kinetic energies at threshold, Ga²/((2a+b)(a+b)) for each of the two electrons and Gab/((2a+b)(a+b)) for the hole, add up to the threshold energy minus the gap. -/
theorem final_kinetic_energies_sum_to_threshold_minus_gap (a b G : ℝ) (ha : 0 < a) (hb : 0 < b) (hG : 0 < G) :
    2 * G * a ^ 2 / ((2 * a + b) * (a + b)) + G * a * b / ((2 * a + b) * (a + b)) = G * (2 * a + b) / (a + b) - G := by
  field_simp
  ring

/-- The kinetic energy of an electron–hole pair with total momentum y along one axis equals the centre-of-mass term y²/(2(a+b)) plus (a+b)/(2ab) times the square of the electron momentum's deviation from ay/(a+b). -/
theorem pair_kinetic_energy_completed_square (a b x y : ℝ) (ha : 0 < a) (hb : 0 < b) :
    x ^ 2 / (2 * a) + (y - x) ^ 2 / (2 * b) = y ^ 2 / (2 * (a + b)) + (a + b) / (2 * a * b) * (x - a * y / (a + b)) ^ 2 := by
  field_simp
  ring

/-- The reduced mass of the initiating electron, of mass a, and the created pair, of mass a+b, equals a(a+b)/(2a+b). -/
theorem reduced_mass_of_electron_and_pair (a b : ℝ) (ha : 0 < a) (hb : 0 < b) :
    1 / (1 / a + 1 / (a + b)) = a * (a + b) / (2 * a + b) := by
  field_simp
  ring

/-- With the reduced mass μ given by 1/μ = 1/a + 1/(a+b), the electron's kinetic energy aG/μ at the critical speed √(2G/μ) equals the threshold energy G(2a+b)/(a+b). -/
theorem energy_at_critical_speed_eq_threshold (a b G : ℝ) (ha : 0 < a) (hb : 0 < b) (hG : 0 < G) :
    a * G * (1 / a + 1 / (a + b)) = G * (2 * a + b) / (a + b) := by
  field_simp
  ring

/-- For equal electron and hole masses the threshold energy is 3/2 times the gap. -/
theorem threshold_for_equal_masses_eq_three_halves_gap (a G : ℝ) (ha : 0 < a) (hG : 0 < G) :
    G * (2 * a + a) / (a + a) = 3 * G / 2 := by
  field_simp
  ring

/-- The thresholds for electron-initiated and hole-initiated ionisation add up to three times the gap. -/
theorem electron_and_hole_thresholds_sum_to_three_gaps (a b G : ℝ) (ha : 0 < a) (hb : 0 < b) (hG : 0 < G) :
    G * (2 * a + b) / (a + b) + G * (2 * b + a) / (a + b) = 3 * G := by
  field_simp
  ring

/-- The hole-initiated threshold minus the electron-initiated threshold equals G(b−a)/(a+b). -/
theorem hole_threshold_minus_electron_threshold (a b G : ℝ) (ha : 0 < a) (hb : 0 < b) (hG : 0 < G) :
    G * (2 * b + a) / (a + b) - G * (2 * a + b) / (a + b) = G * (b - a) / (a + b) := by
  ring

end ThresholdEnergyForImpactIonisationIn
